import Mathlib

/-!
# Magnetoresistance ratio of a tunnel junction with shunt and series resistance

A magnetic tunnel junction is ohmic and has a parallel and an antiparallel state. Its magnetoresistance ratio is the antiparallel resistance divided by the parallel resistance, minus 1. The bare junction has conductances gp (parallel) and ga (antiparallel), with dg = gp − ga > 0; its parallel resistance is also written r, and its ratio m. A shunt conductance s and a series resistance q are the same in both states. With the shunt alone, the resistances are up (parallel) and ua (antiparallel) and the ratio is Msh; Rsh is also this parallel resistance, used where r varies with junction area at fixed m. With the series resistance alone, the ratio is Mser. The variable x is the measured parallel resistance. The magnitudes of small deviations of q/r and s·r from their means are a and b.
-/

open Real

namespace MagnetoresistanceRatioOfATunnelJunction

/-- For a junction with a shunt and no series resistance, the magnetoresistance ratio is up·dg / (1 − up·dg), where up is the parallel resistance including the shunt. -/
theorem shunted_ratio_eq_of_parallel_resistance (ga dg s ua gp up Msh : ℝ) (hga : 0 < ga) (hdg : 0 < dg) (hs : 0 < s)
    (hne : 1 - up * dg ≠ 0) (eua : ua = 1 / (ga + s)) (egp : gp = ga + dg)
    (eup : up = 1 / (gp + s)) (eMsh : Msh = ua / up - 1) :
    Msh = up * dg / (1 - up * dg) := by
  subst eMsh eup egp eua
  grind

/-- For a junction with a series resistance and no shunt, the magnetoresistance ratio is the resistance difference of the bare junction divided by the total parallel resistance. -/
theorem series_ratio_eq_resistance_difference_div (ga dg q gp Mser : ℝ) (hga : 0 < ga) (hdg : 0 < dg) (hq : 0 < q) (egp : gp = ga + dg)
    (eMser : Mser = (1 / ga + q) / (1 / gp + q) - 1) :
    Mser = (1 / ga - 1 / gp) / (1 / gp + q) := by
  subst eMser egp
  field_simp
  ring

/-- At fixed dg, the derivative of the shunt locus x·dg / (1 − x·dg) with respect to the parallel resistance x is dg / (1 − x·dg)², away from the pole. -/
theorem deriv_shunt_locus (dg x : ℝ) (hdg : 0 < dg) (hx : 0 < x) (hne : 1 - x * dg ≠ 0)
    (hne1 : (1 - x * dg) ^ 2 ≠ 0) :
    deriv (fun x ↦ x * dg / (1 - x * dg)) x = dg / (1 - x * dg) ^ 2 := by
  have hder : HasDerivAt (fun x ↦ x * dg / (1 - x * dg)) _ x :=
    ((hasDerivAt_id' _).mul_const dg).fun_div (((hasDerivAt_id' _).mul_const dg).const_sub 1) hne
  rw [hder.deriv]
  ring

/-- Without a shunt, the derivative of the magnetoresistance ratio with respect to the series resistance, divided by the ratio itself, equals −gp at zero series resistance. -/
theorem log_deriv_ratio_in_series_resistance_at_zero (ga dg gp : ℝ) (hga : 0 < ga) (hdg : 0 < dg)
    (hne : (1 / (ga + 0) + 0) / (1 / (ga + dg + 0) + 0) - 1 ≠ 0)
    (hne1 : 1 / (ga + dg + 0) + 0 ≠ 0) (hne2 : ga + 0 ≠ 0) (hne3 : ga + dg + 0 ≠ 0)
    (egp : gp = ga + dg) :
    deriv (fun q ↦ (1 / (ga + 0) + q) / (1 / (ga + dg + 0) + q) - 1) 0 / ((1 / (ga + 0) + 0) / (1 / (ga + dg + 0) + 0) - 1) = -gp := by
  subst egp
  have hder : HasDerivAt (fun q ↦ (1 / (ga + 0) + q) / (1 / (ga + dg + 0) + q) - 1) _ 0 :=
    (((hasDerivAt_id' _).const_add (1 / (ga + 0))).fun_div ((hasDerivAt_id' _).const_add (1 / (ga + dg + 0))) (by positivity)).sub_const 1
  rw [hder.deriv]
  grind

/-- When the shunt bridges the junction and the series resistance together, the magnetoresistance ratio is the bare resistance difference divided by (1/gp + q)·(1 + s·(1/ga + q)). -/
theorem ratio_with_shunt_across_junction_and_series (ga dg s q gp : ℝ) (hga : 0 < ga) (hdg : 0 < dg) (hs : 0 < s) (hq : 0 < q)
    (egp : gp = ga + dg) :
    (s + 1 / (1 / gp + q)) / (s + 1 / (1 / ga + q)) - 1 = (1 / ga - 1 / gp) / ((1 / gp + q) * (1 + s * (1 / ga + q))) := by
  subst egp
  field_simp
  ring

/-- Let the deviations of q/r and s·r take the four sign combinations of ±a and ±b with equal weight. The mean product of the linearized deviations of the logarithms of parallel resistance and magnetoresistance ratio is then (1 + m)·b² − a². -/
theorem four_point_covariance_of_linearized_logs (m a b : ℝ) (hm : 0 < m) (ha : 0 < a) (hb : 0 < b) :
    ((a - b) * ((-a) - (1 + m) * b) + (a + b) * ((-a) + (1 + m) * b) + ((-a) - b) * (a - (1 + m) * b) + ((-a) + b) * (a + (1 + m) * b)) / 4 = (1 + m) * b ^ 2 - a ^ 2 := by
  ring

/-- A junction with bare parallel resistance r and bare ratio m, in series with q, has the magnetoresistance ratio m·(1 − q/(r + q)). -/
theorem ratio_with_series_resistance_at_fixed_bare_ratio (q m r : ℝ) (hq : 0 < q) (hm : 0 < m) (hr : 0 < r) :
    ((1 + m) * r + q) / (r + q) - 1 = m * (1 - q / (r + q)) := by
  field_simp
  ring

/-- A junction with bare ratio m and shunt conductance s has the magnetoresistance ratio m·(1 − s·Rsh) / (1 + m·s·Rsh), where Rsh is its parallel resistance including the shunt. -/
theorem ratio_with_shunt_at_fixed_bare_ratio (s m r Rsh : ℝ) (hs : 0 < s) (hm : 0 < m) (hr : 0 < r) (eRsh : Rsh = 1 / (1 / r + s)) :
    (1 / r + s) / (1 / ((1 + m) * r) + s) - 1 = m * (1 - s * Rsh) / (1 + m * s * Rsh) := by
  subst eRsh
  field_simp
  ring

/-- At fixed shunt conductance s and bare ratio m, the derivative of m·(1 − s·x) / (1 + m·s·x) with respect to the parallel resistance x is −m·(1 + m)·s / (1 + m·s·x)². -/
theorem deriv_constant_shunt_locus (s m x : ℝ) (hs : 0 < s) (hm : 0 < m) (hx : 0 < x) :
    deriv (fun x ↦ m * (1 - s * x) / (1 + m * s * x)) x = (-m) * (1 + m) * s / (1 + m * s * x) ^ 2 := by
  have hder : HasDerivAt (fun x ↦ m * (1 - s * x) / (1 + m * s * x)) _ x :=
    ((((hasDerivAt_id' _).const_mul s).const_sub 1).const_mul m).fun_div (((hasDerivAt_id' _).const_mul (m * s)).const_add 1) (by positivity)
  rw [hder.deriv]
  ring

end MagnetoresistanceRatioOfATunnelJunction
